import Mathlib

/-!
# Site balance for adsorption equilibria on a surface

A surface has a fixed number of sites of one type. Adsorbates mix at random without interacting, and the gas is ideal. Coverages are adsorbed particles per site.

In the first theorem, CO and O₂ adsorb on Pt(111), and adsorbed O₂ splits with the help of a free site into two O atoms. Each adsorbate holds one site, and all three steps are in equilibrium. Their equilibrium constants are A1 (CO adsorption), A2 (O₂ adsorption) and A3 (splitting). P1 and P2 are the partial pressures of CO and O₂, ts is the fraction of free sites, and tCO, tO2 and tO are the coverages of CO, molecular O₂ and atomic O.

In the second theorem, a single adsorbate holds two sites per particle. The fraction of free sites is xb, and the adsorbate's coverage is f·xb², where f combines equilibrium constants and pressures.
-/

open Real

namespace SiteBalanceForAdsorptionEquilibriaOn

/-- With the given equilibrium expressions for the coverages, the fraction of free sites and the coverages of CO, molecular O₂ and atomic O add up to 1. -/
theorem equilibrium_coverages_satisfy_site_balance (A1 A2 A3 P1 P2 ts tCO tO tO2 : ℝ) (hA1 : 0 < A1) (hA2 : 0 < A2) (hA3 : 0 < A3)
    (hP1 : 0 < P1) (hP2 : 0 < P2) (ets : ts = 1 / (1 + A1 * P1 + A2 * P2 + √(A2 * A3 * P2)))
    (etCO : tCO = A1 * P1 * ts) (etO : tO = √(A2 * A3 * P2) * ts) (etO2 : tO2 = A2 * P2 * ts) :
    ts + tCO + tO2 + tO = 1 := by
  subst etO2 etO etCO ets
  field_simp

/-- For a single adsorbate that holds two sites per particle, the free-site fraction xb = (√(1 + 8f) − 1)/(4f) satisfies the site balance xb + 2f·xb² = 1. -/
theorem free_site_fraction_satisfies_two_site_balance (f xb : ℝ) (hf : 0 < f) (exb : xb = (√(1 + 8 * f) - 1) / (4 * f)) :
    xb + 2 * f * xb ^ 2 = 1 := by
  subst exb
  grind

end SiteBalanceForAdsorptionEquilibriaOn
